import Mathlib

/-!
# High-temperature series of the Heisenberg magnet in terms of the Weiss temperature

A rigid periodic lattice of N spins S (in units of ħ) is in equilibrium at temperature T in zero field, with H = J Σ Sᵢ·Sⱼ, each nearest-neighbour bond counted once. Here Xs = S(S+1), zs is the number of neighbours of a site, and ps is the number of common neighbours of a bond's two ends. Per site there are zs/2 bonds and zs·ps/6 triangles. Further, Kt = J/(k_B T) and t = θ/T, where the Weiss temperature θ is defined by k_B θ = −zs·J·Xs/3. The hypothesis t > 0 means ferromagnetic exchange, J < 0. C is the heat capacity, χ the susceptibility and C_Curie the Curie constant.

The infinite-temperature averages ⟨(S₁·S₂)³⟩ = −Xs²/6 and ⟨(S₁·S₂)(S₂·S₃)(S₃·S₁)⟩ = Xs³/9 and the truncated series in Kt are taken as given. The theorems prove algebraic steps, for positive Xs, zs and ps.
-/

open Real

namespace HighTemperatureSeriesOfTheHeisenberg

/-- In the third cumulant of H at infinite temperature, divided by N·J³, the bond term and the triangle term (six orders per triangle) add up to zs·Xs²·(4·ps·Xs − 3)/36. -/
theorem third_cumulant_bond_plus_triangle_terms (Xs zs ps : ℝ) (hXs : 0 < Xs) (hzs : 0 < zs) (hps : 0 < ps) :
    (-(zs / 2)) * Xs ^ 2 / 6 + 6 * (zs * ps / 6) * Xs ^ 3 / 9 = zs * Xs ^ 2 * (4 * ps * Xs - 3) / 36 := by
  ring

/-- Substituting Kt = −3t/(zs·Xs) into the second-order series for C_Curie/(χT) gives 1 − t + b_χ·t², with b_χ = (4·Xs + 3)/(4·zs·Xs). -/
theorem inverse_susceptibility_series_in_weiss_temperature (Xs zs t Kt : ℝ) (hXs : 0 < Xs) (hzs : 0 < zs) (ht : 0 < t)
    (eKt : Kt = (-3) * t / (zs * Xs)) :
    1 + zs * Xs * Kt / 3 + zs * Xs * (4 * Xs + 3) * Kt ^ 2 / 36 = 1 - t + (4 * Xs + 3) / (4 * zs * Xs) * t ^ 2 := by
  subst eKt
  field_simp
  ring

/-- Substituting Kt = −3t/(zs·Xs) into the first two terms of the series for C/(N·k_B) gives (3/(2·zs))·t²·(1 + b_C·t), with b_C = (4·ps·Xs − 3)/(2·zs·Xs). -/
theorem heat_capacity_series_in_weiss_temperature (Xs zs ps t Kt : ℝ) (hXs : 0 < Xs) (hzs : 0 < zs) (hps : 0 < ps) (ht : 0 < t)
    (eKt : Kt = (-3) * t / (zs * Xs)) :
    zs * Xs ^ 2 * Kt ^ 2 / 6 * (1 - (4 * ps * Xs - 3) * Kt / 6) = 3 / (2 * zs) * t ^ 2 * (1 + (4 * ps * Xs - 3) / (2 * zs * Xs) * t) := by
  subst eKt
  field_simp
  ring

end HighTemperatureSeriesOfTheHeisenberg
